import Mathlib

/-!
# Shape of a diamond crystal growing from a finite seed

A diamond crystal is bounded by {100} and {111} planes at distances h₁₀₀ and h₁₁₁ from its centre, each advancing at constant speed. Its shape ratio, sEx, is s = √3·h₁₁₁/h₁₀₀. For 1≤s≤2 a farthest vertex is h₁₀₀·(1, s−1, 0), at angle arctan(s−1) to [100].

Here t is time, v the {100} speed and a the growth parameter, so the {111} speed is √3·v/a. A point seed gives s = 3/a, so 3/s is the apparent growth parameter. A finite seed has {100} distance r and shape ratio sg, and ep = r/(v·t). Thus h₁₀₀ = ep·v·t + v·t and h₁₁₁ = sg·ep·v·t/√3 + √3·v·t/a. Derivatives are taken with respect to ep at ep = 0, the point seed.

In the first theorem, x and y are two coordinates of a point and d is a length moved between them.
-/

open Real

namespace ShapeOfADiamondCrystalGrowing

/-- Moving a length d from the coordinate y to the coordinate x changes x² + y² by 2d(x − y + d). -/
theorem squared_distance_change_on_moving_length (x y d : ℝ) (hx : 0 < x) (hy : 0 < y) (hd : 0 < d) :
    (x + d) ^ 2 + (y - d) ^ 2 - (x ^ 2 + y ^ 2) = 2 * d * (x - y + d) := by
  ring

/-- For a crystal grown from a finite seed, the shape ratio equals the point-seed value 3/a plus the correction (sg − 3/a)·ep/(1 + ep). -/
theorem shape_ratio_with_finite_seed (t v a sg ep sEx : ℝ) (ht : 0 < t) (hv : 0 < v) (ha : 0 < a) (hsg : 0 < sg)
    (hep : 0 < ep)
    (esEx : sEx = √3 * (sg * (ep * v * t) / √3 + √3 * v / a * t) / (ep * v * t + v * t)) :
    sEx = 3 / a + (sg - 3 / a) * ep / (1 + ep) := by
  subst esEx
  field_simp
  rw [Real.sq_sqrt (by positivity)]
  ring

/-- The derivative of the shape ratio with respect to the relative seed size ep, at ep = 0, is sg − 3/a: the seed's shape ratio minus the point-seed value. -/
theorem shape_ratio_derivative_at_point_seed (t v a sg : ℝ) (ht : 0 < t) (hv : 0 < v) (ha : 0 < a) (hsg : 0 < sg)
    (hne : 0 * v * t + v * t ≠ 0) :
    deriv (fun ep ↦ √3 * (sg * (ep * v * t) / √3 + √3 * v / a * t) / (ep * v * t + v * t)) 0 = sg - 3 / a := by
  have hder : HasDerivAt (fun ep ↦ √3 * (sg * (ep * v * t) / √3 + √3 * v / a * t) / (ep * v * t + v * t)) _ 0 :=
    (((((((hasDerivAt_id' _).mul_const v).mul_const t).const_mul sg).div_const (√3)).add_const (√3 * v / a * t)).const_mul (√3)).fun_div ((((hasDerivAt_id' _).mul_const v).mul_const t).add_const (v * t)) (by positivity)
  rw [hder.deriv]
  field_simp
  rw [Real.sq_sqrt (by positivity)]
  ring

/-- The derivative of the apparent growth parameter 3/s with respect to the relative seed size ep, at ep = 0, is −a·(a·sg/3 − 1). -/
theorem apparent_growth_parameter_derivative_at_point_seed (t v a sg : ℝ) (ht : 0 < t) (hv : 0 < v) (ha : 0 < a) (hsg : 0 < sg)
    (hne : √3 * (sg * (0 * v * t) / √3 + √3 * v / a * t) / (0 * v * t + v * t) ≠ 0)
    (hne1 : 0 * v * t + v * t ≠ 0) :
    deriv (fun ep ↦ 3 / (√3 * (sg * (ep * v * t) / √3 + √3 * v / a * t) / (ep * v * t + v * t))) 0 = (-a) * (a * sg / 3 - 1) := by
  have hder : HasDerivAt (fun ep ↦ 3 / (√3 * (sg * (ep * v * t) / √3 + √3 * v / a * t) / (ep * v * t + v * t))) _ 0 :=
    (hasDerivAt_const _ 3).fun_div ((((((((hasDerivAt_id' _).mul_const v).mul_const t).const_mul sg).div_const (√3)).add_const (√3 * v / a * t)).const_mul (√3)).fun_div ((((hasDerivAt_id' _).mul_const v).mul_const t).add_const (v * t)) (by positivity)) (by positivity)
  rw [hder.deriv]
  field_simp
  rw [Real.sq_sqrt (by positivity)]
  ring

/-- The derivative of arctan(s − 1) with respect to the relative seed size ep, at ep = 0, is (sg − 3/a)/(1 + (3/a − 1)²). For 1 ≤ s ≤ 2, arctan(s − 1) is the angle between the farthest vertex and [100]. -/
theorem vertex_angle_derivative_at_point_seed (t v a sg : ℝ) (ht : 0 < t) (hv : 0 < v) (ha : 0 < a) (hsg : 0 < sg)
    (hne : 0 * v * t + v * t ≠ 0) (hne1 : 1 + (3 / a - 1) ^ 2 ≠ 0) :
    deriv (fun ep ↦ arctan (√3 * (sg * (ep * v * t) / √3 + √3 * v / a * t) / (ep * v * t + v * t) - 1)) 0 = (sg - 3 / a) / (1 + (3 / a - 1) ^ 2) := by
  have hder : HasDerivAt (fun ep ↦ arctan (√3 * (sg * (ep * v * t) / √3 + √3 * v / a * t) / (ep * v * t + v * t) - 1)) _ 0 :=
    (((((((((hasDerivAt_id' _).mul_const v).mul_const t).const_mul sg).div_const (√3)).add_const (√3 * v / a * t)).const_mul (√3)).fun_div ((((hasDerivAt_id' _).mul_const v).mul_const t).add_const (v * t)) (by positivity)).sub_const 1).arctan
  rw [hder.deriv]
  field_simp
  rw [Real.sq_sqrt (by positivity)]
  ring

end ShapeOfADiamondCrystalGrowing
